import Mathlib

/-!
# Two chlorine doses for measuring a saturation rate constant

Bare sites on germanium are chlorinated independently at the rate ks, without desorption. Removing the chlorinated sites after a dose of duration t etches E = Es·(1 − exp(−ks·t)) per cycle, Es being the saturation etch. The variables u, x and y are dimensionless doses, ks times duration. The sensitivities of E to ln Es and ln ks are Es·f(u) and Es·h(u), where f(u) = 1 − exp(−u) and h(u) = u·exp(−u). Their ratio is g(u) = h(u)/f(u) = u/(exp(u) − 1); fy and gy denote f(y) and g(y).

Two readings, at a short dose x and a long dose y, have independent Gaussian errors of equal standard deviation. The determinant of their Fisher information matrix for ln Es and ln ks is proportional to D(x,y)², where D(x,y) = f(y)·h(x) − f(x)·h(y). A D-optimal design maximises this determinant.
-/

open Real

namespace TwoChlorineDosesForMeasuringA

/-- The chlorine coverage θ(t) = 1 − exp(−ks·t) satisfies dθ/dt = ks·(1 − θ). -/
theorem coverage_satisfies_rate_equation (t ks : ℝ) (ht : 0 < t) (hks : 0 < ks) :
    deriv (fun t ↦ 1 - exp ((-ks) * t)) t = ks * (1 - (1 - exp ((-ks) * t))) := by
  have hder : HasDerivAt (fun t ↦ 1 - exp ((-ks) * t)) _ t :=
    ((hasDerivAt_id' _).const_mul (-ks)).exp.const_sub 1
  rw [hder.deriv]
  ring

/-- The sensitivity of the etch per cycle to ln Es, that is Es·∂E/∂Es, equals Es·(1 − exp(−ks·t)), the etch per cycle itself. -/
theorem etch_sensitivity_to_log_saturation_etch (t ks Es : ℝ) (ht : 0 < t) (hks : 0 < ks) (hEs : 0 < Es) :
    Es * deriv (fun Es ↦ Es * (1 - exp ((-ks) * t))) Es = Es * (1 - exp ((-ks) * t)) := by
  have hder : HasDerivAt (fun Es ↦ Es * (1 - exp ((-ks) * t))) _ Es :=
    (hasDerivAt_id' _).mul_const (1 - exp ((-ks) * t))
  rw [hder.deriv]
  ring

/-- The sensitivity of the etch per cycle to ln ks, that is ks·∂E/∂ks, equals Es·ks·t·exp(−ks·t). -/
theorem etch_sensitivity_to_log_rate_constant (t ks Es : ℝ) (ht : 0 < t) (hks : 0 < ks) (hEs : 0 < Es) :
    ks * deriv (fun ks ↦ Es * (1 - exp ((-ks) * t))) ks = Es * ks * t * exp ((-ks) * t) := by
  have hder : HasDerivAt (fun ks ↦ Es * (1 - exp ((-ks) * t))) _ ks :=
    (((hasDerivAt_id' _).fun_neg.mul_const t).exp.const_sub 1).const_mul Es
  rw [hder.deriv]
  ring

/-- At a positive dose x, the sensitivity ratio g(x) = x/(exp(x) − 1) has the derivative (exp(x)·(1 − x) − 1)/(exp(x) − 1)². -/
theorem sensitivity_ratio_derivative (x : ℝ) (hx : 0 < x) (hne : exp x - 1 ≠ 0) (hne1 : (exp x - 1) ^ 2 ≠ 0) :
    deriv (fun x ↦ x / (exp x - 1)) x = (exp x * (1 - x) - 1) / (exp x - 1) ^ 2 := by
  have hder : HasDerivAt (fun x ↦ x / (exp x - 1)) _ x :=
    (hasDerivAt_id' _).fun_div ((hasDerivAt_id' _).exp.sub_const 1) hne
  rw [hder.deriv]
  ring

/-- At a fixed long dose y, the derivative of D(x,y) with respect to the short dose x is exp(−x)·f(y)·(1 − x − g(y)). -/
theorem design_determinant_derivative_in_short_dose (x y fy gy : ℝ) (hx : 0 < x) (hy : 0 < y) (hne : exp y - 1 ≠ 0) (efy : fy = 1 - exp (-y))
    (egy : gy = y / (exp y - 1)) :
    deriv (fun x ↦ (1 - exp (-y)) * (x * exp (-x)) - (1 - exp (-x)) * (y * exp (-y))) x = exp (-x) * fy * (1 - x - gy) := by
  subst egy efy
  have hder : HasDerivAt (fun x ↦ (1 - exp (-y)) * (x * exp (-x)) - (1 - exp (-x)) * (y * exp (-y))) _ x :=
    (((hasDerivAt_id' _).fun_mul (hasDerivAt_id' _).fun_neg.exp).const_mul (1 - exp (-y))).fun_sub (((hasDerivAt_id' _).fun_neg.exp.const_sub 1).mul_const (y * exp (-y)))
  rw [hder.deriv]
  simp only [Real.exp_add, Real.exp_sub, Real.exp_neg]
  field_simp
  ring

/-- At the short dose x = 1 − g(y), D(x,y) takes the value f(y)·(exp(−x) − g(y)). -/
theorem design_determinant_at_stationary_short_dose (y fy gy : ℝ) (hy : 0 < y) (hne : exp y - 1 ≠ 0) (efy : fy = 1 - exp (-y))
    (egy : gy = y / (exp y - 1)) :
    (1 - exp (-y)) * ((1 - gy) * exp (-(1 - gy))) - (1 - exp (-(1 - gy))) * (y * exp (-y)) = fy * (exp (-(1 - gy)) - gy) := by
  subst egy efy
  simp only [Real.exp_add, Real.exp_sub, Real.exp_neg]
  field_simp
  ring

/-- The normalised sensitivity to ln ks, h(u) = u·exp(−u), has the derivative (1 − u)·exp(−u) with respect to the dose u. -/
theorem rate_sensitivity_derivative_in_dose (u : ℝ) (hu : 0 < u) :
    deriv (fun u ↦ u * exp (-u)) u = (1 - u) * exp (-u) := by
  have hder : HasDerivAt (fun u ↦ u * exp (-u)) _ u :=
    (hasDerivAt_id' _).fun_mul (hasDerivAt_id' _).fun_neg.exp
  rw [hder.deriv]
  ring

end TwoChlorineDosesForMeasuringA
